import Mathlib

/-!
# Trap kinetics and exponent fitting in bias-temperature instability with a saturating fast component

A p-channel transistor is stressed at constant gate voltage and temperature. Dielectric traps independently capture and emit holes at constant rates kc and ke; f0 is a trap's initial occupancy, fsol its occupancy at stress time tt. Fast traps share the relaxation time tau and give a threshold shift whose magnitude saturates at cc; slow traps add approximately A·tⁿ at time t. The log-log slope of cc + A·tⁿ is the apparent exponent. The full model's slope exceeds it by less than (y + n)/(eʸ − 1), with y = t/tau; in the theorem on this bound, tt stands for y and aa for n. For fitting, x1, x2, x3 are the logarithms of three reading times, w1, w2, w3 the logarithms of the shifts read, and v1, v3 the first and last shifts themselves.
-/

open Real

namespace TrapKineticsAndExponentFittingIn

/-- The occupancy that relaxes exponentially from f0 toward kc/(kc + ke) at rate kc + ke satisfies the rate equation: its time derivative is kc·(1 − fsol) − ke·fsol. -/
theorem occupancy_satisfies_capture_emission_equation (tt kc ke f0 fsol : ℝ) (htt : 0 < tt) (hkc : 0 < kc) (hke : 0 < ke) (hf0 : 0 < f0)
    (efsol : fsol = f0 + (kc / (kc + ke) - f0) * (1 - exp ((-(kc + ke)) * tt))) :
    deriv (fun tt ↦ f0 + (kc / (kc + ke) - f0) * (1 - exp ((-(kc + ke)) * tt))) tt = kc * (1 - fsol) - ke * fsol := by
  subst efsol
  have hder : HasDerivAt (fun tt ↦ f0 + (kc / (kc + ke) - f0) * (1 - exp ((-(kc + ke)) * tt))) _ tt :=
    ((((hasDerivAt_id' _).const_mul (-(kc + ke))).exp.const_sub 1).const_mul (kc / (kc + ke) - f0)).const_add f0
  rw [hder.deriv]
  field_simp
  ring

/-- At time zero the exponentially relaxing occupancy equals f0. -/
theorem occupancy_starts_at_initial_value (kc ke f0 : ℝ) (hkc : 0 < kc) (hke : 0 < ke) (hf0 : 0 < f0) :
    f0 + (kc / (kc + ke) - f0) * (1 - exp ((-(kc + ke)) * 0)) = f0 := by
  norm_num

/-- The time derivative of the fast-trap shift cc·(1 − exp(−tt/tau)), multiplied by the stress time tt, equals cc·(tt/tau)·exp(−tt/tau). -/
theorem fast_shift_log_time_derivative (tt cc tau : ℝ) (htt : 0 < tt) (hcc : 0 < cc) (htau : 0 < tau) :
    tt * deriv (fun tt ↦ cc * (1 - exp ((-tt) / tau))) tt = cc * (tt / tau) * exp ((-tt) / tau) := by
  have hder : HasDerivAt (fun tt ↦ cc * (1 - exp ((-tt) / tau))) _ tt :=
    (((hasDerivAt_id' _).fun_neg.div_const tau).exp.const_sub 1).const_mul cc
  rw [hder.deriv]
  ring

/-- For positive reduced time tt and positive aa, the expression (tt + aa)/(exp(tt) − 1) in the upper bound on the slope error has the derivative (exp(tt)·(1 − tt − aa) − 1)/(exp(tt) − 1)² with respect to tt. -/
theorem slope_error_upper_bound_derivative (tt aa : ℝ) (htt : 0 < tt) (haa : 0 < aa) (hne : exp tt - 1 ≠ 0)
    (hne1 : (exp tt - 1) ^ 2 ≠ 0) :
    deriv (fun tt ↦ (tt + aa) / (exp tt - 1)) tt = (exp tt * (1 - tt - aa) - 1) / (exp tt - 1) ^ 2 := by
  have hder : HasDerivAt (fun tt ↦ (tt + aa) / (exp tt - 1)) _ tt :=
    ((hasDerivAt_id' _).add_const aa).fun_div ((hasDerivAt_id' _).exp.sub_const 1) hne
  rw [hder.deriv]
  ring

/-- For three points of the log-log plot, the unweighted least-squares slope equals the sum of (xj − xi)·(wj − wi) over the three pairs divided by the sum of (xj − xi)² over the same pairs, provided the denominators are nonzero. -/
theorem three_point_least_squares_slope_in_pairwise_form (x1 x2 x3 w1 w2 w3 : ℝ) (hne : 3 * (x1 ^ 2 + x2 ^ 2 + x3 ^ 2) - (x1 + x2 + x3) ^ 2 ≠ 0)
    (hne1 : (x2 - x1) ^ 2 + (x3 - x1) ^ 2 + (x3 - x2) ^ 2 ≠ 0) :
    (3 * (x1 * w1 + x2 * w2 + x3 * w3) - (x1 + x2 + x3) * (w1 + w2 + w3)) / (3 * (x1 ^ 2 + x2 ^ 2 + x3 ^ 2) - (x1 + x2 + x3) ^ 2) = ((x2 - x1) * (w2 - w1) + (x3 - x1) * (w3 - w1) + (x3 - x2) * (w3 - w2)) / ((x2 - x1) ^ 2 + (x3 - x1) ^ 2 + (x3 - x2) ^ 2) := by
  ring

/-- The squares of the partial derivatives of ln(v3/v1) with respect to the first reading v1 and the last reading v3 add up to 1/v1² + 1/v3². -/
theorem log_shift_ratio_sum_of_squared_sensitivities (v1 v3 : ℝ) (hv1 : 0 < v1) (hv3 : 0 < v3) :
    (deriv (fun v1 ↦ log (v3 / v1)) v1) ^ 2 + (deriv (fun v3 ↦ log (v3 / v1)) v3) ^ 2 = 1 / v1 ^ 2 + 1 / v3 ^ 2 := by
  have hder1 : HasDerivAt (fun v1 ↦ log (v3 / v1)) _ v1 :=
    ((hasDerivAt_const _ v3).fun_div (hasDerivAt_id' _) (by positivity)).log (by positivity)
  have hder2 : HasDerivAt (fun v3 ↦ log (v3 / v1)) _ v3 :=
    ((hasDerivAt_id' _).div_const v1).log (by positivity)
  rw [hder1.deriv, hder2.deriv]
  field_simp
  ring

end TrapKineticsAndExponentFittingIn
